import Mathlib

/-!
# The continuum string potential in ion channelling: three derivatives

A fast ion of atomic number Z₁ moves classically, almost parallel to a string of fixed atoms of atomic number Z₂ and spacing d. At distance R from one atom it has Lindhard's potential energy Z₁Z₂e²(1/R − 1/√(R² + bb²)). Here e² is the squared elementary charge over 4πε₀, and bb is √3 times the Thomas–Fermi screening length. Averaging along the string, with the integral cut off at ±L and then L → ∞, gives the string potential U(r) = k·log(1 + bb²/r²), where r is the distance from the string and k = Z₁Z₂e²/d. A channelled ion stays at r ≥ r_min, the root-mean-square thermal displacement of an atom perpendicular to the string, and y = r/r_min. The averaging requires the ion's transverse advance per spacing d to be small compared with r; the square of their ratio is bounded by a constant times log(y)/y². Logarithms are natural.
-/

open Real

namespace TheContinuumStringPotentialInIon

/-- For positive r and L, the derivative of 2·log((L + √(L² + r²))/r) with respect to the cutoff L is 2/√(r² + L²). This is the sum of the values of the Coulomb term 1/R at the two ends ±L of the integration along the string. -/
theorem deriv_cutoff_coulomb_integral (r L : ℝ) (hr : 0 < r) (hL : 0 < L) :
    deriv (fun L ↦ 2 * log ((L + √(L ^ 2 + r ^ 2)) / r)) L = 2 / √(r ^ 2 + L ^ 2) := by
  have hder : HasDerivAt (fun L ↦ 2 * log ((L + √(L ^ 2 + r ^ 2)) / r)) _ L :=
    ((((hasDerivAt_id' _).fun_add ((((hasDerivAt_id' _).fun_pow 2).add_const (r ^ 2)).sqrt (by positivity))).div_const r).log (by positivity)).const_mul 2
  rw [hder.deriv]
  field_simp
  ring

/-- For positive r, bb and k, the radial force −dU/dr of the string potential U(r) = k·log(1 + bb²/r²) equals 2k·bb²/(r(r² + bb²)). -/
theorem radial_force_of_string_potential (r bb k : ℝ) (hr : 0 < r) (hbb : 0 < bb) (hk : 0 < k) :
    -deriv (fun r ↦ k * log (1 + bb ^ 2 / r ^ 2)) r = 2 * k * bb ^ 2 / (r * (r ^ 2 + bb ^ 2)) := by
  have hder : HasDerivAt (fun r ↦ k * log (1 + bb ^ 2 / r ^ 2)) _ r :=
    ((((hasDerivAt_const _ (bb ^ 2)).fun_div ((hasDerivAt_id' _).fun_pow 2) (by positivity)).const_add 1).log (by positivity)).const_mul k
  rw [hder.deriv]
  field_simp
  ring

/-- For positive scaled distance y, the factor log(y)/y² in the bound on the ion's squared relative transverse advance has derivative (1 − 2·log y)/y³ with respect to y. -/
theorem deriv_radial_factor_of_averaging_bound (y : ℝ) (hy : 0 < y) :
    deriv (fun y ↦ log y / y ^ 2) y = (1 - 2 * log y) / y ^ 3 := by
  have hder : HasDerivAt (fun y ↦ log y / y ^ 2) _ y :=
    ((hasDerivAt_id' _).log (by positivity)).fun_div ((hasDerivAt_id' _).fun_pow 2) (by positivity)
  rw [hder.deriv]
  field_simp
  ring

end TheContinuumStringPotentialInIon
